import Mathlib

/-!
# Field acceleration of dielectric breakdown in the thermochemical model

A dielectric fails through thermally activated breaking of independent weak bonds that never heal. Each breaks at the constant Arrhenius rate rr; tt is time. With macroscopic field Ef and relative permittivity kaps, a bond feels the Lorentz field (2+kaps)·Ef/3. Its linearized barrier is Hs − ps·(2+kaps)·Ef/3, where Hs is the zero-field activation enthalpy and ps the change in dipole moment along the field from intact to transition state. The lifetime is t0s·exp(barrier/kTs), with thermal energy kTs = k_B·T and t0s independent of field and temperature. Ea and kTa are the macroscopic field and thermal energy under stress, Eb and kTb those in use. A neighbouring dipole has coordinates ca, cb, cc relative to the bond, the third axis z pointing along the field. For a cubic bond profile, Fs is the local field and y = ξ − 1/2, with reaction coordinate ξ.
-/

open Real

namespace FieldAccelerationOfDielectricBreakdownIn

/-- For equal dipoles along z at (ca, cb, cc), (cb, cc, ca) and (cc, ca, cb), with positive coordinates and distance ρ from the bond, the geometric factors (3z² − ρ²)/ρ⁵ of the z component of their fields at the bond cancel: the first two add up to minus the third. -/
theorem dipole_field_z_cancels_over_cyclic_positions (ca cb cc : ℝ) (hca : 0 < ca) (hcb : 0 < cb) (hcc : 0 < cc) :
    (3 * cc ^ 2 - (ca ^ 2 + cb ^ 2 + cc ^ 2)) / (√(ca ^ 2 + cb ^ 2 + cc ^ 2)) ^ 5 + (3 * ca ^ 2 - (cb ^ 2 + cc ^ 2 + ca ^ 2)) / (√(cb ^ 2 + cc ^ 2 + ca ^ 2)) ^ 5 = -((3 * cb ^ 2 - (cc ^ 2 + ca ^ 2 + cb ^ 2)) / (√(cc ^ 2 + ca ^ 2 + cb ^ 2)) ^ 5) := by
  ring

/-- The probability f = 1 − exp(−rr·tt) that a bond is broken satisfies the rate equation df/dtt = rr·(1 − f). -/
theorem broken_bond_probability_solves_rate_equation (rr tt : ℝ) (hrr : 0 < rr) (htt : 0 < tt) :
    deriv (fun tt ↦ 1 - exp ((-rr) * tt)) tt = rr * (1 - (1 - exp ((-rr) * tt))) := by
  have hder : HasDerivAt (fun tt ↦ 1 - exp ((-rr) * tt)) _ tt :=
    ((hasDerivAt_id' _).const_mul (-rr)).exp.const_sub 1
  rw [hder.deriv]
  ring

/-- The field acceleration parameter, the negative slope of the logarithm of the lifetime against the macroscopic field at fixed temperature, equals ps·(2 + kaps)/(3·kTs). -/
theorem field_acceleration_parameter_eq (kaps Ef Hs ps kTs t0s : ℝ) (hkaps : 0 < kaps) (hEf : 0 < Ef) (hHs : 0 < Hs)
    (hps : 0 < ps) (hkTs : 0 < kTs) (ht0s : 0 < t0s) :
    -deriv (fun Ef ↦ log (t0s * exp ((Hs - ps * (2 + kaps) * Ef / 3) / kTs))) Ef = ps * (2 + kaps) / (3 * kTs) := by
  have hder : HasDerivAt (fun Ef ↦ log (t0s * exp ((Hs - ps * (2 + kaps) * Ef / 3) / kTs))) _ Ef :=
    ((((((hasDerivAt_id' _).const_mul (ps * (2 + kaps))).div_const 3).const_sub Hs).div_const kTs).exp.const_mul t0s).log (by positivity)
  rw [hder.deriv]
  field_simp

/-- The apparent activation energy, written as −kTs² times the derivative of the logarithm of the lifetime with respect to kTs at fixed field, equals the lowered barrier Hs − ps·(2 + kaps)·Ef/3. -/
theorem apparent_activation_energy_eq_lowered_barrier (kaps Ef Hs ps kTs t0s : ℝ) (hkaps : 0 < kaps) (hEf : 0 < Ef) (hHs : 0 < Hs)
    (hps : 0 < ps) (hkTs : 0 < kTs) (ht0s : 0 < t0s) :
    (-kTs ^ 2) * deriv (fun kTs ↦ log (t0s * exp ((Hs - ps * (2 + kaps) * Ef / 3) / kTs))) kTs = Hs - ps * (2 + kaps) * Ef / 3 := by
  have hder : HasDerivAt (fun kTs ↦ log (t0s * exp ((Hs - ps * (2 + kaps) * Ef / 3) / kTs))) _ kTs :=
    (((hasDerivAt_const _ (Hs - ps * (2 + kaps) * Ef / 3)).fun_div (hasDerivAt_id' _) (by positivity)).exp.const_mul t0s).log (by positivity)
  rw [hder.deriv]
  field_simp
  ring

/-- The exponent of the acceleration factor, barrier over thermal energy in use minus the same ratio under stress, is the sum of two terms. One is the field acceleration parameter at the stress temperature times Ea − Eb, the other the barrier at the use field times 1/kTb − 1/kTa. -/
theorem acceleration_exponent_splits_into_field_and_temperature_terms (kaps Hs ps Ea Eb kTa kTb : ℝ) (hkaps : 0 < kaps) (hHs : 0 < Hs) (hps : 0 < ps)
    (hEa : 0 < Ea) (hEb : 0 < Eb) (hkTa : 0 < kTa) (hkTb : 0 < kTb) :
    (Hs - ps * (2 + kaps) * Eb / 3) / kTb - (Hs - ps * (2 + kaps) * Ea / 3) / kTa = ps * (2 + kaps) / (3 * kTa) * (Ea - Eb) + (Hs - ps * (2 + kaps) * Eb / 3) * (1 / kTb - 1 / kTa) := by
  ring

/-- At ξ = 1/2 + y, the enthalpy Hs·(3ξ² − 2ξ³) − ps·Fs·ξ of the cubic bond profile in the local field equals Hs/2 − ps·Fs/2 + (3/2)·Hs·(1 − w)·y − 2·Hs·y³, where w = 2·ps·Fs/(3·Hs) is the reduced field. -/
theorem cubic_bond_enthalpy_about_midpoint (y Hs ps Fs : ℝ) (hHs : 0 < Hs) (hps : 0 < ps) (hFs : 0 < Fs) :
    Hs * (3 * (1 / 2 + y) ^ 2 - 2 * (1 / 2 + y) ^ 3) - ps * Fs * (1 / 2 + y) = Hs / 2 - ps * Fs / 2 + 3 / 2 * Hs * (1 - 2 * ps * Fs / (3 * Hs)) * y - 2 * Hs * y ^ 3 := by
  field_simp
  ring

end FieldAccelerationOfDielectricBreakdownIn
